import Mathlib

/-!
# Island growth of HfO₂ on silicon with nucleation delayed by surface oxidation

HfO₂ nucleates on H-terminated silicon only after water has oxidised it. Point nuclei are born independently on a plane at rate J(1 − exp(−t/T)) per bare area per cycle, where t is the birth cycle and T the mean oxidation time. Each grows as a hemisphere whose radius gains gs per cycle. The cycle number m is continuous. A point at height z = gs(m − u) can be reached by islands born up to cycle u. Counting fictitious births on covered area, the mean number of nuclei reaching it is Λ. With a = πJ·gs², we take as given Λ/a = u³/3 + (m − u − T)T²F(u/T), where F(x) = x² − 2x + 2(1 − exp(−x)) and x stands for u/T. At constant rate J, the corresponding expression is Λ₀/a = u²(m − 2u/3).
-/

open Real

namespace IslandGrowthOfHfoOnSilicon

/-- The squared radius at cycle m of an island born at cycle t, minus the square of the height gs(m − u), equals gs²(u − t)(2m − u − t). -/
theorem island_cross_section_radius_sq_factorization (u t m gs : ℝ) (hu : 0 < u) (ht : 0 < t) (hm : 0 < m) (hgs : 0 < gs) :
    gs ^ 2 * (m - t) ^ 2 - (gs * (m - u)) ^ 2 = gs ^ 2 * (u - t) * (2 * m - u - t) := by
  ring

/-- The expression for Λ/a with oxidation equals the constant-rate expression Λ₀/a, minus T·u(2m − u), plus the remainder T²[2u + 2(m − u − T)(1 − exp(−u/T))]. -/
theorem mean_nuclei_count_eq_constant_rate_with_corrections (u m T : ℝ) (hu : 0 < u) (hm : 0 < m) (hT : 0 < T) :
    u ^ 3 / 3 + (m - u - T) * T ^ 2 * ((u / T) ^ 2 - 2 * u / T + 2 * (1 - exp ((-u) / T))) = u ^ 2 * (m - 2 * u / 3) - T * u * (2 * m - u) + T ^ 2 * (2 * u + 2 * (m - u - T) * (1 - exp ((-u) / T))) := by
  field_simp
  ring

/-- With u = m − z/gs, the derivative of Λ₀/a with respect to the cycle number m at fixed height z is m² − z²/gs². -/
theorem deriv_constant_rate_count_at_fixed_height (m z gs : ℝ) (hm : 0 < m) (hz : 0 < z) (hgs : 0 < gs) :
    deriv (fun m ↦ (m - z / gs) ^ 2 * (m - 2 * (m - z / gs) / 3)) m = m ^ 2 - z ^ 2 / gs ^ 2 := by
  have hder : HasDerivAt (fun m ↦ (m - z / gs) ^ 2 * (m - 2 * (m - z / gs) / 3)) _ m :=
    (((hasDerivAt_id' _).sub_const (z / gs)).fun_pow 2).fun_mul ((hasDerivAt_id' _).fun_sub ((((hasDerivAt_id' _).sub_const (z / gs)).const_mul 2).div_const 3))
  rw [hder.deriv]
  ring

/-- At height z = gs(m − u), the slope m² − z²/gs² of Λ₀/a equals u(2m − u). -/
theorem constant_rate_slope_in_terms_of_latest_birth_time (u m gs : ℝ) (hu : 0 < u) (hm : 0 < m) (hgs : 0 < gs) :
    m ^ 2 - (gs * (m - u)) ^ 2 / gs ^ 2 = u * (2 * m - u) := by
  field_simp
  ring

/-- The function F(x) in the mean number of nuclei with oxidation equals (x − 1)² + 1 − 2exp(−x). -/
theorem oxidation_function_complete_square (x : ℝ) (hx : 0 < x) :
    x ^ 2 - 2 * x + 2 * (1 - exp (-x)) = (x - 1) ^ 2 + 1 - 2 * exp (-x) := by
  ring

end IslandGrowthOfHfoOnSilicon
